import Mathlib

/-!
# Growth rate and defect fraction in a model of plasma-grown diamond

In a model of diamond growth from a plasma, carbon species with one carbon atom each adsorb on the surface, q of them per area. Each is built into regular crystal with frequency r and desorbs with frequency kd. Regular growth thus adds r·q carbon atoms per area and time. Encounters of two adsorbates form pair defects at the rate k2·q² per area, and each encounter uses up both adsorbates. N is the number of adsorption sites per area, and F is the attachment flux onto an empty surface; attachment requires an empty site. The defect fraction is the number of pair defects per regularly incorporated carbon atom. The two logarithmic slopes are for a steady, sparsely covered surface with negligible pair loss, where q = F/(r + kd).
-/

open Real

namespace GrowthRateAndDefectFractionIn

/-- The defect fraction, which is the pair-defect rate k2·q² divided by the regular growth rate r·q, equals k2 times the regular growth rate divided by r². -/
theorem defect_fraction_eq_k2_mul_growth_rate_div_r_sq (r k2 q : ℝ) (hr : 0 < r) (hk2 : 0 < k2) (hq : 0 < q) :
    k2 * q ^ 2 / (r * q) = k2 * (r * q) / r ^ 2 := by
  field_simp

/-- The dimensionless expression for supply minus losses, written with the coverage q/N and the groups F/((r + kd)·N) and 2·k2·N/(r + kd), is multiplied by (r + kd)·N. The result is the attachment rate per area minus the losses by incorporation, desorption and pair encounters. -/
theorem coverage_balance_rescales_to_adsorbate_balance (r kd k2 F N q : ℝ) (hr : 0 < r) (hkd : 0 < kd) (hk2 : 0 < k2) (hF : 0 < F) (hN : 0 < N)
    (hq : 0 < q) :
    (F / ((r + kd) * N) * (1 - q / N) - q / N - 2 * k2 * N / (r + kd) * (q / N) ^ 2) * (r + kd) * N = F * (1 - q / N) - (r + kd) * q - 2 * k2 * q ^ 2 := by
  field_simp

/-- At fixed F, k2 and kd, the defect fraction k2·F/(r·(r + kd)) has the logarithmic slope −1 − r/(r + kd) with respect to the incorporation frequency r. -/
theorem log_slope_of_defect_fraction_at_fixed_flux (r kd k2 F : ℝ) (hr : 0 < r) (hkd : 0 < kd) (hk2 : 0 < k2) (hF : 0 < F) :
    r * deriv (fun r ↦ log (k2 * F / (r * (r + kd)))) r = (-1) - r / (r + kd) := by
  have hder : HasDerivAt (fun r ↦ log (k2 * F / (r * (r + kd)))) _ r :=
    ((hasDerivAt_const _ (k2 * F)).fun_div ((hasDerivAt_id' _).fun_mul ((hasDerivAt_id' _).add_const kd)) (by positivity)).log (by positivity)
  rw [hder.deriv]
  field_simp
  ring

/-- At fixed F and kd, the regular growth rate F·r/(r + kd) has the logarithmic slope kd/(r + kd) with respect to the incorporation frequency r. -/
theorem log_slope_of_growth_rate_at_fixed_flux (r kd F : ℝ) (hr : 0 < r) (hkd : 0 < kd) (hF : 0 < F) :
    r * deriv (fun r ↦ log (F * r / (r + kd))) r = kd / (r + kd) := by
  have hder : HasDerivAt (fun r ↦ log (F * r / (r + kd))) _ r :=
    (((hasDerivAt_id' _).const_mul F).fun_div ((hasDerivAt_id' _).add_const kd) (by positivity)).log (by positivity)
  rw [hder.deriv]
  field_simp
  ring

end GrowthRateAndDefectFractionIn
